import Mathlib

/-!
# Border traps in a gate oxide: linearised kinetics and capacitance

Border traps in a gate oxide exchange electrons with a semiconductor of grounded Fermi level E_F.

In the first three theorems, the occupation p of a trap changes at the rate s·(1 − p − p·exp(y − v))/th. Here y = (E − E_F)/(k_B·T) > 0 for trap energy E, v = qψ/(k_B·T) for signal potential ψ and elementary charge q, th is the mean capture time at dc, and s is the capture rate relative to dc. At dc, v = 0, s = 1 and p = 1/(1 + exp y).

The last two concern the capacitance per area from the semiconductor to a plane in the oxide. In the fourth, u is its value before a slab of thickness d is added, x the permittivity, and y = q²N for traps that follow the signal fully, with N their density per volume and energy. In the fifth, without traps, x is the depth, b the semiconductor capacitance per area and d the permittivity.
-/

open Real

namespace BorderTrapsInAGateOxide

/-- At dc, the derivative of the trap's net filling rate with respect to the reduced potential v is the probability that the trap is empty, divided by the capture time. -/
theorem deriv_occupation_rate_wrt_potential_at_dc (y th : ℝ) (hy : 0 < y) (hth : 0 < th) :
    deriv (fun v ↦ 1 * (1 - 1 / (1 + exp y) - 1 / (1 + exp y) * exp (y - v)) / th) 0 = exp y / (1 + exp y) / th := by
  have hder : HasDerivAt (fun v ↦ 1 * (1 - 1 / (1 + exp y) - 1 / (1 + exp y) * exp (y - v)) / th) _ 0 :=
    (((((hasDerivAt_id' _).const_sub y).exp.const_mul (1 / (1 + exp y))).const_sub (1 - 1 / (1 + exp y))).const_mul 1).div_const th
  rw [hder.deriv]
  ring

/-- At dc, the derivative of the trap's net filling rate with respect to the relative capture rate s is zero. -/
theorem deriv_occupation_rate_wrt_capture_factor_at_dc_eq_zero (y th : ℝ) (hy : 0 < y) (hth : 0 < th) :
    deriv (fun s ↦ s * (1 - 1 / (1 + exp y) - 1 / (1 + exp y) * exp (y - 0)) / th) 1 = 0 := by
  have hder : HasDerivAt (fun s ↦ s * (1 - 1 / (1 + exp y) - 1 / (1 + exp y) * exp (y - 0)) / th) _ 1 :=
    ((hasDerivAt_id' _).mul_const (1 - 1 / (1 + exp y) - 1 / (1 + exp y) * exp (y - 0))).div_const th
  rw [hder.deriv]
  field_simp
  ring

/-- At dc, the derivative of the trap's net filling rate with respect to its occupation is −1/(f₀·th), where f₀ = 1/(1 + exp y) is the equilibrium occupation. -/
theorem deriv_occupation_rate_wrt_occupation_at_dc (y th : ℝ) (hy : 0 < y) (hth : 0 < th) :
    deriv (fun p ↦ 1 * (1 - p - p * exp (y - 0)) / th) (1 / (1 + exp y)) = (-(1 + exp y)) / th := by
  have hder : HasDerivAt (fun p ↦ 1 * (1 - p - p * exp (y - 0)) / th) _ (1 / (1 + exp y)) :=
    ((((hasDerivAt_id' _).const_sub 1).fun_sub ((hasDerivAt_id' _).mul_const (exp (y - 0)))).const_mul 1).div_const th
  rw [hder.deriv]
  ring

/-- When a slab with a parallel trap capacitance y·d and a series dielectric capacitance x/d is added, the derivative of the total capacitance with respect to the slab thickness, at zero thickness, is y − u²/x. -/
theorem deriv_capacitance_wrt_added_slab_thickness (x y u : ℝ) (hx : 0 < x) (hy : 0 < y) (hu : 0 < u) (hne : 1 / (u + y * 0) + 0 / x ≠ 0)
    (hne1 : u + y * 0 ≠ 0) :
    deriv (fun d ↦ 1 / (1 / (u + y * d) + d / x)) 0 = y - u ^ 2 / x := by
  have hder : HasDerivAt (fun d ↦ 1 / (1 / (u + y * d) + d / x)) _ 0 :=
    (hasDerivAt_const _ 1).fun_div (((hasDerivAt_const _ 1).fun_div (((hasDerivAt_id' _).const_mul y).const_add u) (by positivity)).fun_add ((hasDerivAt_id' _).div_const x)) (by positivity)
  rw [hder.deriv]
  field_simp
  ring

/-- The series connection of the semiconductor capacitance and a trap-free oxide layer has a capacitance C whose derivative with respect to depth is −C² divided by the permittivity. -/
theorem trap_free_series_capacitance_satisfies_riccati (x b d : ℝ) (hx : 0 < x) (hb : 0 < b) (hd : 0 < d) :
    deriv (fun x ↦ 1 / (1 / b + x / d)) x = (-(1 / (1 / b + x / d)) ^ 2) / d := by
  have hder : HasDerivAt (fun x ↦ 1 / (1 / b + x / d)) _ x :=
    (hasDerivAt_const _ 1).fun_div (((hasDerivAt_id' _).div_const d).const_add (1 / b)) (by positivity)
  rw [hder.deriv]
  field_simp
  ring

end BorderTrapsInAGateOxide
